import Mathlib

/-!
# First overlap correction to the volume derivative of a bonding–antibonding gap

A metal d level and a silicon p level, with volume-independent separation D and orbital overlap S, form bonding and antibonding levels with gap W. Their coupling is V = H_dp − S·ε̄, where H_dp is the off-diagonal Hamiltonian element and ε̄ the mean level. With volume Ω, assume V ∝ Ω^(−a) and S ∝ Ω^(−b), with a, b > 0. Write s = S² and f = 4V²/(D²+4V²).

The logarithmic volume derivative γ = d(ln W)/d(ln Ω) is taken as given:

γ(s) = (−af+b(1−f)s)/(1−(1−f)s) − 2bs/(1−s).

Orthogonal orbitals give γ₀ = −af. If instead the Löwdin-orthogonalised coupling V/(1−s) scales as Ω^(−a) and replaces V in f, the logarithmic derivative, also taken as given, is

γ_L(s) = −(af+b(1−f)s/(1−s)²)/(f+(1−f)/(1−s)).

Derivatives with respect to s are at fixed a, b and f.
-/

open Real

namespace FirstOverlapCorrectionToTheVolume

/-- The derivative of γ with respect to the squared overlap s, at s = 0, is −[af(1−f) + b(1+f)]. -/
theorem gap_log_derivative_slope_at_zero_overlap (a b f : ℝ) (ha : 0 < a) (hb : 0 < b) (hf : 0 < f) (hne : 1 - (1 - f) * 0 ≠ 0) :
    deriv (fun s ↦ ((-a) * f + b * (1 - f) * s) / (1 - (1 - f) * s) - 2 * b * s / (1 - s)) 0 = -(a * f * (1 - f) + b * (1 + f)) := by
  have hder : HasDerivAt (fun s ↦ ((-a) * f + b * (1 - f) * s) / (1 - (1 - f) * s) - 2 * b * s / (1 - s)) _ 0 :=
    ((((hasDerivAt_id' _).const_mul (b * (1 - f))).const_add ((-a) * f)).fun_div (((hasDerivAt_id' _).const_mul (1 - f)).const_sub 1) (by positivity)).fun_sub (((hasDerivAt_id' _).const_mul (2 * b)).fun_div ((hasDerivAt_id' _).const_sub 1) (by positivity))
  rw [hder.deriv]
  ring

/-- The ratio of af(1−f) + b(1+f) to af, which is the slope of γ in s at s = 0 relative to γ₀, equals K = 1 − f + (b/a)(1+f)/f. -/
theorem relative_overlap_correction_coefficient (a b f : ℝ) (ha : 0 < a) (hb : 0 < b) (hf : 0 < f) :
    (a * f * (1 - f) + b * (1 + f)) / (a * f) = 1 - f + b / a * (1 + f) / f := by
  field_simp

/-- At f = 1, the case of degenerate levels (D = 0), the coefficient K = 1 − f + (b/a)(1+f)/f equals 2b/a. -/
theorem relative_correction_coefficient_for_degenerate_levels (a b : ℝ) (ha : 0 < a) (hb : 0 < b) :
    1 - 1 + b / a * (1 + 1) / 1 = 2 * b / a := by
  ring

/-- The derivative of γ_L, for which the Löwdin-orthogonalised coupling obeys the scaling law, with respect to the squared overlap s is (1−f)(af − b) at s = 0. -/
theorem lowdin_gap_log_derivative_slope_at_zero_overlap (a b f : ℝ) (ha : 0 < a) (hb : 0 < b) (hf : 0 < f) (hne : f + (1 - f) / (1 - 0) ≠ 0)
    (hne1 : (1 - 0) ^ 2 ≠ 0) :
    deriv (fun s ↦ (-(a * f + b * (1 - f) * s / (1 - s) ^ 2)) / (f + (1 - f) / (1 - s))) 0 = (1 - f) * (a * f - b) := by
  have hder : HasDerivAt (fun s ↦ (-(a * f + b * (1 - f) * s / (1 - s) ^ 2)) / (f + (1 - f) / (1 - s))) _ 0 :=
    ((((hasDerivAt_id' _).const_mul (b * (1 - f))).fun_div (((hasDerivAt_id' _).const_sub 1).fun_pow 2) (by positivity)).const_add (a * f)).fun_neg.fun_div (((hasDerivAt_const _ (1 - f)).fun_div ((hasDerivAt_id' _).const_sub 1) (by positivity)).const_add f) (by positivity)
  rw [hder.deriv]
  ring

end FirstOverlapCorrectionToTheVolume
